import Mathlib

/-!
# Jahn–Teller octahedron: quadratic coupling versus cubic anharmonicity

An octahedron's orbital doublet E couples to one e pair of stretching coordinates with polar radius ρ and angle ph; cs = cos(3·ph) is +1 for elongation, −1 for compression. The Born–Oppenheimer sheets are ½Kρ²+Aρ³·cs±|W|, where W = Fρ·exp(i·ph)+Gρ²·exp(−2i·ph), with force constant K>0, linear coupling F>0, quadratic coupling G and cubic anharmonicity A. With ρ₀=F/K, the small parameters are gs=G/K and asy=Aρ₀/K; t is a factor scaling gs.

The following expansions are taken as given. The trough floor (the lower sheet's local radial minimum), in units of Kρ₀², is −½−b·cs+u₂+u₃ through third order, where

b = gs−asy,
u₂ = −(3·asy−2·gs)²·cs²/2 − gs²·(1−cs²)/2,
u₃ = (3·asy−gs)·(3·asy−2·gs)²·cs³ + gs²·(9·asy−5·gs)·cs·(1−cs²)/2.

The radial asymmetry, the floor's elongated minus compressed radius divided by their sum, is η = 2·gs−3·asy to first order.
-/

open Real

namespace JahnTellerOctahedronQuadraticCouplingVersus

/-- At asy = gs, where the first-order warping cancels, the second-order term u₂ of the floor energy equals −gs²/2, independent of cs. -/
theorem second_order_floor_term_is_angle_independent_at_cancellation (gs cs : ℝ) :
    (-(3 * gs - 2 * gs) ^ 2) * cs ^ 2 / 2 - gs ^ 2 * (1 - cs ^ 2) / 2 = (-gs ^ 2) / 2 := by
  ring

/-- At asy = gs, the third-order term u₃ of the floor energy reduces to the threefold warping term 2·gs³·cs. -/
theorem third_order_floor_term_is_threefold_at_cancellation (gs cs : ℝ) :
    (3 * gs - gs) * (3 * gs - 2 * gs) ^ 2 * cs ^ 3 + gs ^ 2 * (9 * gs - 5 * gs) * cs * (1 - cs ^ 2) / 2 = 2 * gs ^ 3 * cs := by
  ring

/-- The first-order warping coefficient b = gs − asy and radial asymmetry η = 2·gs − 3·asy give the reduced quadratic coupling as 3b − η = gs. -/
theorem quadratic_coupling_from_warping_and_radial_asymmetry (gs asy : ℝ) :
    3 * (gs - asy) - (2 * gs - 3 * asy) = gs := by
  ring

/-- The first-order warping coefficient b = gs − asy and radial asymmetry η = 2·gs − 3·asy give the reduced cubic anharmonicity as 2b − η = asy. -/
theorem anharmonicity_from_warping_and_radial_asymmetry (gs asy : ℝ) :
    2 * (gs - asy) - (2 * gs - 3 * asy) = asy := by
  ring

/-- The angle arctan[−t·gs·sin(3·ph)/(1 + t·gs·cos(3·ph))], which for small t is the phase of W minus ph at ρ = ρ₀ with gs scaled by t, has the derivative −gs·sin(3·ph) with respect to t at t = 0. -/
theorem first_order_phase_shift_from_quadratic_coupling (ph gs : ℝ) (hne : 1 + 0 * gs * cos (3 * ph) ≠ 0) :
    deriv (fun t ↦ arctan ((-t) * gs * sin (3 * ph) / (1 + t * gs * cos (3 * ph)))) 0 = (-gs) * sin (3 * ph) := by
  have hder : HasDerivAt (fun t ↦ arctan ((-t) * gs * sin (3 * ph) / (1 + t * gs * cos (3 * ph)))) _ 0 :=
    ((((hasDerivAt_id' _).fun_neg.mul_const gs).mul_const (sin (3 * ph))).fun_div ((((hasDerivAt_id' _).mul_const gs).mul_const (cos (3 * ph))).const_add 1) (by positivity)).arctan
  rw [hder.deriv]
  ring

end JahnTellerOctahedronQuadraticCouplingVersus
